import Mathlib

/-!
# The blade test on bonded wafers with opposing bow

A blade of thickness hs holds open a crack of length L between two bonded wafers with mirror-image bow (linear elastic, small slopes, clamped at the front). Each has thickness Hs, plane-strain modulus Es, biaxial modulus Ys, bending stiffness per width Bs, and a thin outer film (thickness ts, stress sg, tension positive) giving natural curvature kfilm or k, positive away from the bond. With pS the blade force per width divided by Bs, each arm deflects by w(x) = k·x²/2 + pS·(L·x²/2 − x³/6) at distance x from the front. While the blade is loaded, the energy release rate is G = Bs·kap², with front curvature kap = 3hs/(2L²) − k/2. Further, z = k·L²/hs, v = −z, kc = √(Γ/Bs) for bond energy Γ, b = k/kc, y = 1 + b/2; Lb and Lzero are the arrested crack lengths with and without bow.
-/

open Real

namespace TheBladeTestOnBondedWafers

/-- For a wafer bent in both directions with curvature q, the derivative of the bending energy per area Ys·Hs³·q²/12 equals the film term sg·ts·Hs at Stoney's curvature q = Es·kfilm/Ys, where kfilm = 6·sg·ts/(Es·Hs²). -/
theorem free_wafer_energy_stationary_at_stoney_curvature (Es Hs ts sg Ys kfilm : ℝ) (hEs : 0 < Es) (hHs : 0 < Hs) (hts : 0 < ts) (hYs : 0 < Ys)
    (ekfilm : kfilm = 6 * sg * ts / (Es * Hs ^ 2)) :
    deriv (fun q ↦ Ys * Hs ^ 3 * q ^ 2 / 12) (Es * kfilm / Ys) = sg * ts * Hs := by
  subst ekfilm
  have hder : HasDerivAt (fun q ↦ Ys * Hs ^ 3 * q ^ 2 / 12) _ (Es * (6 * sg * ts / (Es * Hs ^ 2)) / Ys) :=
    (((hasDerivAt_id' _).fun_pow 2).const_mul (Ys * Hs ^ 3)).div_const 12
  rw [hder.deriv]
  grind

/-- With pS = 3(hs − k·L²)/(2L³), the deflection of an arm at the blade is w(L) = hs/2. -/
theorem deflection_at_blade_is_half_thickness (L hs k : ℝ) (hL : 0 < L) (hhs : 0 < hs) :
    k * L ^ 2 / 2 + 3 * (hs - k * L ^ 2) / (2 * L ^ 3) * (L * L ^ 2 / 2 - L ^ 3 / 6) = hs / 2 := by
  field_simp
  ring

/-- For natural curvature k = z·hs/L², the expression for G equals its unbowed value 9·Bs·hs²/(4L⁴) times (1 − z/3)². -/
theorem release_rate_factors_into_unbowed_rate_and_bow_factor (L hs Bs z : ℝ) (hL : 0 < L) (hhs : 0 < hs) (hBs : 0 < Bs) :
    Bs * (3 * hs / (2 * L ^ 2) - z * hs / L ^ 2 / 2) ^ 2 = 9 * Bs * hs ^ 2 / (4 * L ^ 4) * (1 - z / 3) ^ 2 := by
  ring

/-- The flattening energy, the energy per area that two flat arms release by bending in one direction to their natural curvature kfilm, equals 3(sg·ts)²/(Es·Hs). -/
theorem flattening_energy_from_film_stress (Es Hs ts sg kfilm : ℝ) (hEs : 0 < Es) (hHs : 0 < Hs) (hts : 0 < ts)
    (ekfilm : kfilm = 6 * sg * ts / (Es * Hs ^ 2)) :
    (-2) * (Es * Hs ^ 3 * kfilm ^ 2 / 24 - sg * ts * Hs * kfilm / 2) = 3 * (sg * ts) ^ 2 / (Es * Hs) := by
  subst ekfilm
  field_simp
  ring

/-- At lift-off, where k = hs/L², the ratio kap²/k² of G to the flattening energy Bs·k² equals 1. -/
theorem release_rate_equals_flattening_energy_at_lift_off (L hs : ℝ) (hL : 0 < L) (hhs : 0 < hs) :
    (3 * hs / (2 * L ^ 2) - hs / L ^ 2 / 2) ^ 2 / (hs / L ^ 2) ^ 2 = 1 := by
  field_simp
  ring

/-- For negative bow k = −v·hs/L² with v > 0, the ratio kap²/k² of G to the flattening energy Bs·k² equals (1 + 6/v + 9/v²)/4. -/
theorem release_rate_over_flattening_energy_for_negative_bow (L hs v : ℝ) (hL : 0 < L) (hhs : 0 < hs) (hv : 0 < v) (hne : ((-v) * hs / L ^ 2) ^ 2 ≠ 0) :
    (3 * hs / (2 * L ^ 2) - (-v) * hs / L ^ 2 / 2) ^ 2 / ((-v) * hs / L ^ 2) ^ 2 = (1 + 6 / v + 9 / v ^ 2) / 4 := by
  field_simp
  ring

/-- At fixed blade thickness, stiffness and bow, the derivative of G = Bs·kap² with respect to the crack length L is −6·Bs·kap·hs/L³. -/
theorem release_rate_derivative_in_crack_length (L hs Bs k kap : ℝ) (hL : 0 < L) (hhs : 0 < hs) (hBs : 0 < Bs)
    (ekap : kap = 3 * hs / (2 * L ^ 2) - k / 2) :
    deriv (fun L ↦ Bs * (3 * hs / (2 * L ^ 2) - k / 2) ^ 2) L = (-6) * Bs * kap * hs / L ^ 3 := by
  subst ekap
  have hder : HasDerivAt (fun L ↦ Bs * (3 * hs / (2 * L ^ 2) - k / 2) ^ 2) _ L :=
    ((((hasDerivAt_const _ (3 * hs)).fun_div (((hasDerivAt_id' _).fun_pow 2).const_mul 2) (by positivity)).sub_const (k / 2)).fun_pow 2).const_mul Bs
  rw [hder.deriv]
  grind

/-- For natural curvature b·kc with b > −2, the expression for the front curvature equals the critical value kc at the crack length Lb = Lzero/√(1 + b/2), where Lzero = √(3hs/(2kc)). -/
theorem front_curvature_is_critical_at_arrest_length (hs kc y Lzero b Lb : ℝ) (hhs : 0 < hs) (hkc : 0 < kc) (hy : 0 < y)
    (hne : √(1 + b / 2) ≠ 0) (hne1 : 2 * Lb ^ 2 ≠ 0) (eLzero : Lzero = √(3 * hs / (2 * kc)))
    (eb : b = 2 * y - 2) (eLb : Lb = Lzero / √(1 + b / 2)) :
    3 * hs / (2 * Lb ^ 2) - b * kc / 2 = kc := by
  subst eLb eb eLzero
  grind

/-- For b > −2, the apparent bond energy 9·Bs·hs²/(4Lb⁴), which is the unbowed formula evaluated at the length Lb, divided by the true bond energy Bs·kc², equals (1 + b/2)². -/
theorem apparent_over_true_bond_energy (hs kc y Lzero b Lb : ℝ) (hhs : 0 < hs) (hkc : 0 < kc) (hy : 0 < y)
    (hne : √(1 + b / 2) ≠ 0) (hne1 : 4 * Lb ^ 4 * kc ^ 2 ≠ 0)
    (eLzero : Lzero = √(3 * hs / (2 * kc))) (eb : b = 2 * y - 2)
    (eLb : Lb = Lzero / √(1 + b / 2)) :
    9 * hs ^ 2 / (4 * Lb ^ 4 * kc ^ 2) = (1 + b / 2) ^ 2 := by
  subst eLb eb eLzero
  grind

/-- The opening 2w(L/2) halfway between the crack front and the blade equals hs·(5 − k·L²/hs)/16. -/
theorem opening_halfway_to_blade (L hs k : ℝ) (hL : 0 < L) (hhs : 0 < hs) :
    2 * (k * (L / 2) ^ 2 / 2 + 3 * (hs - k * L ^ 2) / (2 * L ^ 3) * (L * (L / 2) ^ 2 / 2 - (L / 2) ^ 3 / 6)) = hs * (5 - k * L ^ 2 / hs) / 16 := by
  field_simp
  ring

/-- The front curvature kap equals (8δ − hs)/L², where δ = 2w(L/2) is the halfway opening. -/
theorem front_curvature_from_halfway_opening (L hs k kap : ℝ) (hL : 0 < L) (hhs : 0 < hs) (ekap : kap = 3 * hs / (2 * L ^ 2) - k / 2) :
    (16 * (k * (L / 2) ^ 2 / 2 + 3 * (hs - k * L ^ 2) / (2 * L ^ 3) * (L * (L / 2) ^ 2 / 2 - (L / 2) ^ 3 / 6)) - hs) / L ^ 2 = kap := by
  subst ekap
  field_simp
  ring

/-- In terms of the scaled blade force pS = 3(hs − k·L²)/(2L³), the front curvature kap equals hs/L² + pS·L/3. -/
theorem front_curvature_from_blade_force (L hs k kap pS : ℝ) (hL : 0 < L) (hhs : 0 < hs)
    (ekap : kap = 3 * hs / (2 * L ^ 2) - k / 2)
    (epS : pS = 3 * (hs - k * L ^ 2) / (2 * L ^ 3)) :
    hs / L ^ 2 + pS * L / 3 = kap := by
  subst epS ekap
  field_simp
  ring

end TheBladeTestOnBondedWafers
